import Mathlib

/-!
# Chain decomposition of dissolved ozone

In a well-mixed, closed bath at constant temperature, pH and scavenger concentration, OH⁻ starts a radical chain that destroys ozone. Carriers (HO₂• and O₂•⁻ together) react with ozone to give HO•, which either reacts with ozone to give a carrier again (propagation) or is scavenged.

kap is the initiation frequency per ozone molecule, sig the scavenging frequency per HO•. In discriminant_of_radical_relaxation, at fixed ozone concentration, ap is the conversion frequency per carrier and a2 the propagation frequency per HO•. Elsewhere a2 is the rate constant of propagation, oz the ozone concentration and rate the ozone loss per volume and time, with the radicals quasi-stationary. B is 4·a2/sig, z0 the initial ozone concentration, t the time and sol the ozone concentration at t.
-/

open Real

namespace ChainDecompositionOfDissolvedOzone

/-- The discriminant of the relaxation equation λ² + (ap + a2 + sig)·λ + ap·sig = 0 for the radical concentrations equals (ap − sig)² + a2² + 2·a2·(ap + sig). -/
theorem discriminant_of_radical_relaxation (sig a2 ap : ℝ) (hsig : 0 < sig) (ha2 : 0 < a2) (hap : 0 < ap) :
    (ap + a2 + sig) ^ 2 - 4 * ap * sig = (ap - sig) ^ 2 + a2 ^ 2 + 2 * a2 * (ap + sig) := by
  ring

/-- The apparent order of the ozone loss in ozone, (oz/rate)·d rate/d oz, is 1 + 4·a2·oz/(3·sig + 4·a2·oz). -/
theorem apparent_order_in_ozone (oz kap sig a2 rate : ℝ) (hoz : 0 < oz) (hkap : 0 < kap) (hsig : 0 < sig) (ha2 : 0 < a2)
    (erate : rate = kap * oz * (3 + 4 * a2 * oz / sig)) :
    oz * deriv (fun oz ↦ kap * oz * (3 + 4 * a2 * oz / sig)) oz / rate = 1 + 4 * a2 * oz / (3 * sig + 4 * a2 * oz) := by
  subst erate
  have hder : HasDerivAt (fun oz ↦ kap * oz * (3 + 4 * a2 * oz / sig)) _ oz :=
    ((hasDerivAt_id' _).const_mul kap).fun_mul ((((hasDerivAt_id' _).const_mul (4 * a2)).div_const sig).const_add 3)
  rw [hder.deriv]
  field_simp

/-- The apparent order of the ozone loss in the scavenging frequency, (sig/rate)·d rate/d sig at fixed oz, is −4·a2·oz/(3·sig + 4·a2·oz). -/
theorem apparent_order_in_scavenging_frequency (oz kap sig a2 rate : ℝ) (hoz : 0 < oz) (hkap : 0 < kap) (hsig : 0 < sig) (ha2 : 0 < a2)
    (erate : rate = kap * oz * (3 + 4 * a2 * oz / sig)) :
    sig * deriv (fun sig ↦ kap * oz * (3 + 4 * a2 * oz / sig)) sig / rate = (-4) * a2 * oz / (3 * sig + 4 * a2 * oz) := by
  subst erate
  have hder : HasDerivAt (fun sig ↦ kap * oz * (3 + 4 * a2 * oz / sig)) _ sig :=
    (((hasDerivAt_const _ (4 * a2 * oz)).fun_div (hasDerivAt_id' _) (by positivity)).const_add 3).const_mul (kap * oz)
  rw [hder.deriv]
  field_simp
  ring

/-- The ozone concentration sol = 3·z0·exp(−3·kap·t)/(3 + B·z0·(1 − exp(−3·kap·t))) satisfies the rate law d sol/dt = −kap·sol·(3 + B·sol). -/
theorem ozone_concentration_satisfies_rate_law (kap t B z0 sol : ℝ) (hkap : 0 < kap) (ht : 0 < t) (hB : 0 < B) (hz0 : 0 < z0)
    (hne : 3 + B * z0 * (1 - exp ((-3) * kap * t)) ≠ 0)
    (esol : sol = 3 * z0 * exp ((-3) * kap * t) / (3 + B * z0 * (1 - exp ((-3) * kap * t)))) :
    deriv (fun t ↦ 3 * z0 * exp ((-3) * kap * t) / (3 + B * z0 * (1 - exp ((-3) * kap * t)))) t = (-kap) * sol * (3 + B * sol) := by
  subst esol
  have hder : HasDerivAt (fun t ↦ 3 * z0 * exp ((-3) * kap * t) / (3 + B * z0 * (1 - exp ((-3) * kap * t)))) _ t :=
    (((hasDerivAt_id' _).const_mul ((-3) * kap)).exp.const_mul (3 * z0)).fun_div (((((hasDerivAt_id' _).const_mul ((-3) * kap)).exp.const_sub 1).const_mul (B * z0)).const_add 3) hne
  rw [hder.deriv]
  grind

/-- At time zero, the formula for the ozone concentration gives the initial concentration z0. -/
theorem ozone_concentration_at_time_zero (kap B z0 : ℝ) (hkap : 0 < kap) (hB : 0 < B) (hz0 : 0 < z0)
    (hne : 3 + B * z0 * (1 - exp ((-3) * kap * 0)) ≠ 0) :
    3 * z0 * exp ((-3) * kap * 0) / (3 + B * z0 * (1 - exp ((-3) * kap * 0))) = z0 := by
  norm_num

end ChainDecompositionOfDissolvedOzone
